import Mathlib

/-!
# Onset of ringing and activation energy of an electrothermal threshold device

A threshold device with current G(x)v and state equation dx/dt = g(x,v), in parallel with a total capacitance Cs, is fed by a transistor of output resistance R_L. At an operating point, gxs is ∂g/∂x at fixed voltage v, and Aa = G + 1/R_L. The linearised circuit has trace gxs − Aa/Cs; half of it is the real part of complex eigenvalues. The trace vanishes at C_H = Aa/gxs, the Hopf threshold when the determinant is positive.

In the electrothermal model, G = exp[(E_a/k_B)(1/T₀ − 1/T)]/R_c, with activation energy E_a, Boltzmann's constant k_B, device temperature T, ambient temperature T₀ and zero-power resistance R_c. Here z = (T − T₀)/T₀ is the reduced temperature rise and bs = E_a/(k_B·T₀) the reduced activation energy. The logarithmic conductance rise is Λ = ln(G·R_c) = bs·z/(1 + z), and its logarithmic slope is m = z·dΛ/dz.
-/

open Real

namespace OnsetOfRingingAndActivationEnergy

/-- For positive gxs and Aa, half the trace, (gxs − Aa/Cs)/2, has derivative gxs/(2·C_H) with respect to the capacitance Cs at C_H = Aa/gxs. -/
theorem half_trace_slope_at_threshold_capacitance (gxs Aa : ℝ) (hgxs : 0 < gxs) (hAa : 0 < Aa) :
    deriv (fun Cs ↦ (gxs - Aa / Cs) / 2) (Aa / gxs) = gxs / (2 * (Aa / gxs)) := by
  have hder : HasDerivAt (fun Cs ↦ (gxs - Aa / Cs) / 2) _ (Aa / gxs) :=
    (((hasDerivAt_const _ Aa).fun_div (hasDerivAt_id' _) (by positivity)).const_sub gxs).div_const 2
  rw [hder.deriv]
  field_simp
  ring

/-- For positive z and bs, the logarithmic slope m = z·dΛ/dz of the thermally activated conductance equals bs·z/(1 + z)². -/
theorem logarithmic_slope_of_activated_conductance (z bs : ℝ) (hz : 0 < z) (hbs : 0 < bs) :
    z * deriv (fun z ↦ bs * z / (1 + z)) z = bs * z / (1 + z) ^ 2 := by
  have hder : HasDerivAt (fun z ↦ bs * z / (1 + z)) _ z :=
    ((hasDerivAt_id' _).const_mul bs).fun_div ((hasDerivAt_id' _).const_add 1) (by positivity)
  rw [hder.deriv]
  ring

/-- For positive z and bs, with Λ = bs·z/(1 + z), m = bs·z/(1 + z)² and Λ ≠ m, the reduced activation energy bs equals Λ²/(Λ − m). -/
theorem reduced_activation_energy_from_log_rise_and_slope (z bs : ℝ) (hz : 0 < z) (hbs : 0 < bs)
    (hne : bs * z / (1 + z) - bs * z / (1 + z) ^ 2 ≠ 0) :
    (bs * z / (1 + z)) ^ 2 / (bs * z / (1 + z) - bs * z / (1 + z) ^ 2) = bs := by
  grind

end OnsetOfRingingAndActivationEnergy
